import Mathlib

/-!
# Variance of neighbourhood residuals on a trench MOSFET wafer

A die's reading X is compared with the mean Ȳ of mm neighbours through the centred residual X − bb·Ȳ. Each reading has variance σ². Each neighbour has correlation rr with the die and qq with every other neighbour, and Var Ȳ = DD·σ².

In a trench MOSFET wafer model, on-resistance readings have three independent contributions: etch variation of variance VV, common to X and Ȳ; local scatter of standard deviation ss, independent between dies; and a probe offset of standard deviation tt, common to one touchdown. The neighbours share one touchdown; eta is 1 if the die shares it, otherwise 0. Thus σ² = VV + ss² + tt², Cov(X, Ȳ) = VV + eta·tt², and the effective qq satisfies qq·σ² = VV + tt². The ratio VV/ss² is lam.

The theorems are algebraic identities with all variables, including eta, assumed positive.
-/

open Real

namespace VarianceOfNeighbourhoodResidualsOnA

/-- With weight bb/mm on each neighbour, the variances and covariances in the residual variance sum, in units of σ², to 1 − 2·bb·rr + bb²·(1 + (mm − 1)·qq)/mm. -/
theorem residual_variance_with_equal_weights (rr qq bb mm : ℝ) (hrr : 0 < rr) (hqq : 0 < qq) (hbb : 0 < bb) (hmm : 0 < mm) :
    1 - 2 * mm * (bb / mm) * rr + (bb / mm) ^ 2 * (mm + mm * (mm - 1) * qq) = 1 - 2 * bb * rr + bb ^ 2 * (1 + (mm - 1) * qq) / mm := by
  field_simp

/-- The residual variance in units of σ², 1 − 2·bb·rr + bb²·DD, equals 1 − rr²/DD plus the square term DD·(bb − rr/DD)². -/
theorem residual_variance_completed_square (rr bb DD : ℝ) (hrr : 0 < rr) (hbb : 0 < bb) (hDD : 0 < DD) :
    1 - 2 * bb * rr + bb ^ 2 * DD = 1 - rr ^ 2 / DD + DD * (bb - rr / DD) ^ 2 := by
  field_simp
  ring

/-- At the weight mm·rr/(1 + (mm − 1)·qq), whose denominator is assumed nonzero, the residual variance in units of σ² equals 1 − mm·rr²/(1 + (mm − 1)·qq). -/
theorem residual_variance_at_best_weight (rr qq mm : ℝ) (hrr : 0 < rr) (hqq : 0 < qq) (hmm : 0 < mm) (hne : 1 + (mm - 1) * qq ≠ 0) :
    1 - 2 * (mm * rr / (1 + (mm - 1) * qq)) * rr + (mm * rr / (1 + (mm - 1) * qq)) ^ 2 * (1 + (mm - 1) * qq) / mm = 1 - mm * rr ^ 2 / (1 + (mm - 1) * qq) := by
  field_simp
  ring

/-- For neighbours with variance VV + ss² + tt² and mutual covariance VV + tt², the expression for the variance of their mean reduces to VV + tt² + ss²/mm. -/
theorem neighbour_mean_variance_in_wafer_model (mm ss tt VV : ℝ) (hmm : 0 < mm) (hss : 0 < ss) (htt : 0 < tt) (hVV : 0 < VV) :
    (VV + ss ^ 2 + tt ^ 2 + (mm - 1) * (VV + tt ^ 2)) / mm = VV + tt ^ 2 + ss ^ 2 / mm := by
  field_simp
  ring

/-- For positive eta, the variance left by simple mean subtraction, Var X − 2·Cov(X, Ȳ) + Var Ȳ, equals ss²·(1 + 1/mm) + 2·(1 − eta)·tt² in the wafer model. The etch variance VV cancels. -/
theorem etch_variance_cancels_in_mean_subtraction (mm ss tt VV eta : ℝ) (hmm : 0 < mm) (hss : 0 < ss) (htt : 0 < tt) (hVV : 0 < VV)
    (heta : 0 < eta) :
    VV + ss ^ 2 + tt ^ 2 - 2 * (VV + eta * tt ^ 2) + (VV + tt ^ 2 + ss ^ 2 / mm) = ss ^ 2 * (1 + 1 / mm) + 2 * (1 - eta) * tt ^ 2 := by
  ring

/-- Without probe offsets, the ratio of the residual variance at the best weight, 1 + lam/(1 + mm·lam), to that of simple mean subtraction, 1 + 1/mm, both in units of ss², equals 1 − 1/((mm + 1)·(1 + mm·lam)). -/
theorem variance_ratio_best_weight_to_mean_subtraction (mm lam : ℝ) (hmm : 0 < mm) (hlam : 0 < lam) :
    (1 + lam / (1 + mm * lam)) / (1 + 1 / mm) = 1 - 1 / ((mm + 1) * (1 + mm * lam)) := by
  field_simp
  ring

end VarianceOfNeighbourhoodResidualsOnA
